import Mathlib

/-!
# Maximum resistivity of a compensated semiconductor

A homogeneous, non-degenerate semiconductor in equilibrium has doping-independent electron and hole mobilities m1 and m2, with ratio bs = m1/m2. The carrier densities obey np = w², where w is the intrinsic density, and the conductivity is e(n·m1 + p·m2). The resistivity peaks at electron density n0, hole density p0 and Fermi level E_F*.

In the Fermi function, u = (E−E_F)/kT for a state of energy E. Elsewhere u = (E_F−E_F*)/kT, so n = n0·exp(u) and p = p0·exp(−u).

Deep donors have density Ns, level E_T, neutral-to-positive degeneracy ratio g and ionised fraction f = 1/(1+aa·exp(u)), where aa = g·exp((E_F*−E_T)/kT). Shallow dopants are fully ionised, and neutrality requires the net shallow acceptor density Δ = p−n+Ns·f. The range of Δ giving at least half the peak resistivity has width 2√3(n0+p0+Ns/(4+aa+1/aa)).
-/

open Real

namespace MaximumResistivityOfACompensatedSemiconductor

/-- With u = (E−E_F)/kT, the Fermi function 1/(exp(u)+1) falls short of the Boltzmann factor exp(−u) by the fraction 1/(exp(u)+1) of that factor. -/
theorem relative_deviation_of_fermi_function_from_boltzmann_factor (u : ℝ) :
    (exp (-u) - 1 / (exp u + 1)) / exp (-u) = 1 / (exp u + 1) := by
  simp only [Real.exp_add, Real.exp_sub, Real.exp_neg]
  field_simp
  ring

/-- For a positive mobility ratio bs, the expression (1+bs)/(2√bs) for the ratio of peak to intrinsic resistivity equals 1 + (√bs−1)²/(2√bs). -/
theorem peak_to_intrinsic_resistivity_ratio_eq_one_add_square_term (bs : ℝ) (hbs : 0 < bs) :
    (1 + bs) / (2 * √bs) = 1 + (√bs - 1) ^ 2 / (2 * √bs) := by
  grind

/-- At electron density n = w·m2/m1 and hole density p = w²/n, the conductivity divided by e, n·m1 + p·m2, equals its intrinsic value w(m1+m2). -/
theorem intrinsic_conductivity_recurs_at_intrinsic_density_over_mobility_ratio (w m1 m2 : ℝ) (hw : 0 < w) (hm1 : 0 < m1) (hm2 : 0 < m2) :
    w * m2 / m1 * m1 + w ^ 2 * m2 / (w * m2 / m1) = w * (m1 + m2) := by
  field_simp
  ring

/-- The derivative of the net shallow acceptor density Δ = p − n + Ns·f with respect to the reduced Fermi level u = (E_F−E_F*)/kT is −[p + n + Ns·f(1−f)]. -/
theorem deriv_net_acceptor_density_wrt_reduced_fermi_level (aa Ns n0 p0 u : ℝ) (haa : 0 < aa) (hNs : 0 < Ns) (hn0 : 0 < n0) (hp0 : 0 < p0) :
    deriv (fun u ↦ p0 * exp (-u) - n0 * exp u + Ns / (1 + aa * exp u)) u = -(p0 * exp (-u) + n0 * exp u + Ns * (1 / (1 + aa * exp u)) * (1 - 1 / (1 + aa * exp u))) := by
  have hder : HasDerivAt (fun u ↦ p0 * exp (-u) - n0 * exp u + Ns / (1 + aa * exp u)) _ u :=
    (((hasDerivAt_id' _).fun_neg.exp.const_mul p0).fun_sub ((hasDerivAt_id' _).exp.const_mul n0)).fun_add ((hasDerivAt_const _ Ns).fun_div (((hasDerivAt_id' _).exp.const_mul aa).const_add 1) (by positivity))
  rw [hder.deriv]
  field_simp
  ring

/-- For positive aa, the sum aa + 1/aa, which appears in the deep-donor term of the half-maximum doping width, equals 2 + (√aa − 1/√aa)². -/
theorem deep_donor_parameter_add_inverse_eq_two_add_square (aa : ℝ) (haa : 0 < aa) :
    aa + 1 / aa = 2 + (√aa - 1 / √aa) ^ 2 := by
  field_simp
  rw [Real.sq_sqrt (by positivity)]
  ring

end MaximumResistivityOfACompensatedSemiconductor
